import Mathlib

/-!
# Vibrational entropy and compression enthalpy of an MO₂ crystal

A polymorph of a crystal MO₂, such as HfO₂, has nine harmonic vibrations per formula unit. At high temperature T and fixed frequencies, their free energy per formula unit is 9kT ln(ħω̄/kT), where ω̄ is the geometric-mean angular frequency, k the Boltzmann constant and ħ the reduced Planck constant. In the theorems, s = kT and w = ħω̄.

Under hydrostatic pressure P, the static energy is modelled as E(V) = E₀ + B(V − V₀)²/(2V₀), where V₀ is the static volume and B the static bulk modulus, both at zero pressure. The symbol y = P/B is the pressure relative to this modulus. With frequencies independent of volume, the equilibrium volume is V = V₀(1 − y).
-/

open Real

namespace VibrationalEntropyAndCompressionEnthalpyOf

/-- The negative derivative of the vibrational free energy 9kT ln(ħω̄/kT) with respect to kT, at fixed ω̄, is 9[1 − ln(ħω̄/kT)]. This is the vibrational entropy per formula unit in units of k. -/
theorem vibrational_entropy_eq_neg_deriv_free_energy (s w : ℝ) (hs : 0 < s) (hw : 0 < w) :
    -deriv (fun s ↦ 9 * s * log (w / s)) s = 9 * (1 - log (w / s)) := by
  have hder : HasDerivAt (fun s ↦ 9 * s * log (w / s)) _ s :=
    ((hasDerivAt_id' _).const_mul 9).fun_mul (((hasDerivAt_const _ w).fun_div (hasDerivAt_id' _) (by positivity)).log (by positivity))
  rw [hder.deriv]
  field_simp
  ring

/-- At the volume V₀(1 − P/B), the static energy plus PV, measured from E₀ and divided by BV₀, equals P/B − (P/B)²/2. -/
theorem static_enthalpy_at_compressed_volume (y : ℝ) (hy : 0 < y) :
    (1 - y - 1) ^ 2 / 2 + y * (1 - y) = y - y ^ 2 / 2 := by
  ring

end VibrationalEntropyAndCompressionEnthalpyOf
